import Mathlib

/-!
# Chloride adsorption on Cu(111): two-site coverage and electrosorption valency

Chloride adsorbs on Cu(111), modelled as independent pairs of equivalent sites. The weights are 1 for an empty pair, x for each singly occupied state and q·x² for a full pair. Here x = a·exp[γe(E − E₀)/kT], with chloride activity a, electrosorption valency γ, elementary charge e, potential E and constant E₀; q = exp(−w/kT), with pair repulsion w.

In a simple electrostatic picture, an adsorbing ion gives l electrons to the metal, keeps the charge −(1 − l)e, and sits where a fraction g of the drop from solution potential ps to metal potential pm has been crossed. Dipoles and displaced water are assumed to add no potential-dependent energy. Identifying the electrical energy change on adsorption with −γe(pm − ps) gives γ = l + (1 − l)g.
-/

open Real

namespace ChlorideAdsorptionOnCuTwoSite

/-- For positive x and q and the sum of weights Ξ = 1 + 2x + qx², half of x·d(ln Ξ)/dx, which is the coverage, equals (x + qx²)/Ξ. -/
theorem pair_coverage_from_partition_sum (x q : ℝ) (hx : 0 < x) (hq : 0 < q) :
    x * deriv (fun x ↦ log (1 + 2 * x + q * x ^ 2)) x / 2 = (x + q * x ^ 2) / (1 + 2 * x + q * x ^ 2) := by
  have hder : HasDerivAt (fun x ↦ log (1 + 2 * x + q * x ^ 2)) _ x :=
    ((((hasDerivAt_id' _).const_mul 2).const_add 1).fun_add (((hasDerivAt_id' _).fun_pow 2).const_mul q)).log (by positivity)
  rw [hder.deriv]
  ring

/-- In units of e, the electrical energy of the charge kept by the adsorbed ion, plus that of the l electrons given to the metal, minus that of the dissolved ion, equals −[l + (1 − l)g](pm − ps). -/
theorem electrical_energy_change_proportional_to_potential_drop (l g pm ps : ℝ) :
    (-(1 - l)) * (ps + g * (pm - ps)) - l * pm + ps = (-(l + (1 - l) * g)) * (pm - ps) := by
  ring

/-- One minus the valency l + (1 − l)g equals (1 − l)(1 − g), the fraction of its charge the ion keeps times the fraction of the potential drop it has not crossed. -/
theorem one_minus_valency_factorizes (l g : ℝ) :
    1 - (l + (1 - l) * g) = (1 - l) * (1 - g) := by
  ring

end ChlorideAdsorptionOnCuTwoSite
